import Mathlib

/-!
# Closure of a narrowing neck above an etched hole

A vertical cylindrical hole of constant diameter Ds is etched into a dielectric. Etchant enters through a circular neck, which at time zero is as wide as the hole. From then on the neck radius shrinks at the constant rate gs > 0, so the neck diameter shrinks at 2·gs. The time since the narrowing began is t. Until the neck closes, the ratio of neck diameter to hole diameter is 1 − 2·gs·t/Ds, and the neck radius is Ds/2 − gs·t.
-/

open Real

namespace ClosureOfANarrowingNeckAbove

/-- The neck radius, written as Ds/2 times the relative neck diameter 1 − 2·gs·t/Ds, has the time derivative −gs. -/
theorem deriv_neck_radius_eq_neg_closing_rate (Ds gs t : ℝ) (hDs : 0 < Ds) (hgs : 0 < gs) (ht : 0 < t) :
    deriv (fun t ↦ Ds * (1 - 2 * gs * t / Ds) / 2) t = -gs := by
  have hder : HasDerivAt (fun t ↦ Ds * (1 - 2 * gs * t / Ds) / 2) _ t :=
    (((((hasDerivAt_id' _).const_mul (2 * gs)).div_const Ds).const_sub 1).const_mul Ds).div_const 2
  rw [hder.deriv]
  field_simp

/-- The neck radius Ds/2 − gs·t is zero at the time t = Ds/(2·gs). -/
theorem neck_radius_zero_at_closure_time (Ds gs : ℝ) (hDs : 0 < Ds) (hgs : 0 < gs) :
    Ds / 2 - gs * (Ds / (2 * gs)) = 0 := by
  field_simp
  ring

end ClosureOfANarrowingNeckAbove
